import Mathlib

/-!
# Sensitivity of a dissolution rate inferred from laser fringes to the refractive indices and the angle

A flat resist film dissolves at a constant rate R under liquid developer. Both media are homogeneous and transparent. The reflected power of a laser of vacuum wavelength λ oscillates with period T, which gives R = λ/(2T√(N² − D² sin² g)). Here N is the film's refractive index, D is the developer's refractive index, and g is the angle of incidence in the developer, in radians from the surface normal, with N > D sin g. This formula is taken as given.

In log R = log(λ/(2T)) − ½ log(N² − D² sin² g), only the last term depends on N, D and g. The theorems compute its partial derivatives, which are the first-order relative changes of the inferred rate per unit error in each input. They assume that N, D and g are positive and N² − D² sin² g ≠ 0.
-/

open Real

namespace SensitivityOfADissolutionRateInferred

/-- The derivative of the term −½ log(N² − D² sin² g) of the logarithmic rate with respect to the film index N is −N/(N² − D² sin² g). -/
theorem log_rate_deriv_film_index (N D g : ℝ) (hN : 0 < N) (hD : 0 < D) (hg : 0 < g)
    (hne : N ^ 2 - D ^ 2 * (sin g) ^ 2 ≠ 0) :
    deriv (fun N ↦ (-log (N ^ 2 - D ^ 2 * (sin g) ^ 2)) / 2) N = (-N) / (N ^ 2 - D ^ 2 * (sin g) ^ 2) := by
  have hder : HasDerivAt (fun N ↦ (-log (N ^ 2 - D ^ 2 * (sin g) ^ 2)) / 2) _ N :=
    ((((hasDerivAt_id' _).fun_pow 2).sub_const (D ^ 2 * (sin g) ^ 2)).log hne).fun_neg.div_const 2
  rw [hder.deriv]
  ring

/-- The derivative of the term −½ log(N² − D² sin² g) of the logarithmic rate with respect to the developer index D is D sin² g/(N² − D² sin² g). -/
theorem log_rate_deriv_developer_index (N D g : ℝ) (hN : 0 < N) (hD : 0 < D) (hg : 0 < g)
    (hne : N ^ 2 - D ^ 2 * (sin g) ^ 2 ≠ 0) :
    deriv (fun D ↦ (-log (N ^ 2 - D ^ 2 * (sin g) ^ 2)) / 2) D = D * (sin g) ^ 2 / (N ^ 2 - D ^ 2 * (sin g) ^ 2) := by
  have hder : HasDerivAt (fun D ↦ (-log (N ^ 2 - D ^ 2 * (sin g) ^ 2)) / 2) _ D :=
    (((((hasDerivAt_id' _).fun_pow 2).mul_const ((sin g) ^ 2)).const_sub (N ^ 2)).log hne).fun_neg.div_const 2
  rw [hder.deriv]
  ring

/-- The derivative of the term −½ log(N² − D² sin² g) of the logarithmic rate with respect to the angle of incidence g in the developer is D² sin g cos g/(N² − D² sin² g). -/
theorem log_rate_deriv_incidence_angle (N D g : ℝ) (hN : 0 < N) (hD : 0 < D) (hg : 0 < g)
    (hne : N ^ 2 - D ^ 2 * (sin g) ^ 2 ≠ 0) :
    deriv (fun g ↦ (-log (N ^ 2 - D ^ 2 * (sin g) ^ 2)) / 2) g = D ^ 2 * sin g * cos g / (N ^ 2 - D ^ 2 * (sin g) ^ 2) := by
  have hder : HasDerivAt (fun g ↦ (-log (N ^ 2 - D ^ 2 * (sin g) ^ 2)) / 2) _ g :=
    (((((hasDerivAt_id' _).sin.fun_pow 2).const_mul (D ^ 2)).const_sub (N ^ 2)).log hne).fun_neg.div_const 2
  rw [hder.deriv]
  ring

end SensitivityOfADissolutionRateInferred
